import Mathlib

/-!
# Migration entropy and enthalpy for lithium diffusion in germanium with a softening barrier

Dilute lithium atoms jump between tetrahedral interstitial sites in germanium at constant pressure. The diffusion coefficient is modelled as D = (a²ν/8)·exp(−Gf/(k1·t)), with constant cubic cell edge a and attempt frequency ν. Here t is the absolute temperature, k1 is Boltzmann's constant and Gf is the migration free energy. Thus ln D and the exponent −Gf/(k1·t) differ by a constant.

The shear modulus is assumed to fall linearly, in proportion to 1 − b·t/m, where m is the melting temperature and b the dimensionless softening coefficient. The free energy extrapolates to g at zero temperature. A fraction l of g is elastic work proportional to the modulus, and the rest is independent of temperature, so Gf = g·(1 − l + l·(1 − b·t/m)). The variable u is the inverse temperature 1/t. The quantities g, l, b, m, t, k1 and u are positive.
-/

open Real

namespace MigrationEntropyAndEnthalpyForLithium

/-- The migration entropy, minus the temperature derivative of the migration free energy, equals l·b·g/m, independent of temperature. -/
theorem migration_entropy_of_softening_barrier (g l b m t : ℝ) (hg : 0 < g) (hl : 0 < l) (hb : 0 < b) (hm : 0 < m) (ht : 0 < t) :
    -deriv (fun t ↦ g * (1 - l + l * (1 - b * t / m))) t = l * b * g / m := by
  have hder : HasDerivAt (fun t ↦ g * (1 - l + l * (1 - b * t / m))) _ t :=
    ((((((hasDerivAt_id' _).const_mul b).div_const m).const_sub 1).const_mul l).const_add (1 - l)).const_mul g
  rw [hder.deriv]
  ring

/-- The migration enthalpy Gf − t·∂Gf/∂t equals g, the zero-temperature intercept of the migration free energy. -/
theorem migration_enthalpy_eq_barrier_intercept (g l b m t Gf : ℝ) (hg : 0 < g) (hl : 0 < l) (hb : 0 < b) (hm : 0 < m) (ht : 0 < t)
    (eGf : Gf = g * (1 - l + l * (1 - b * t / m))) :
    Gf - t * deriv (fun t ↦ g * (1 - l + l * (1 - b * t / m))) t = g := by
  subst eGf
  have hder : HasDerivAt (fun t ↦ g * (1 - l + l * (1 - b * t / m))) _ t :=
    ((((((hasDerivAt_id' _).const_mul b).div_const m).const_sub 1).const_mul l).const_add (1 - l)).const_mul g
  rw [hder.deriv]
  ring

/-- At fixed temperature, elastic fraction, softening coefficient and melting temperature, the derivative of the exponent −Gf/(k1·t) with respect to the migration enthalpy g is −(1 − l·b·t/m)/(k1·t). -/
theorem diffusion_exponent_deriv_wrt_enthalpy (g l b m t k1 : ℝ) (hg : 0 < g) (hl : 0 < l) (hb : 0 < b) (hm : 0 < m) (ht : 0 < t)
    (hk1 : 0 < k1) :
    deriv (fun g ↦ (-(g * (1 - l + l * (1 - b * t / m)))) / (k1 * t)) g = (-(1 - l * b * t / m)) / (k1 * t) := by
  have hder : HasDerivAt (fun g ↦ (-(g * (1 - l + l * (1 - b * t / m)))) / (k1 * t)) _ g :=
    ((hasDerivAt_id' _).mul_const (1 - l + l * (1 - b * t / m))).fun_neg.div_const (k1 * t)
  rw [hder.deriv]
  ring

/-- The derivative of the exponent −Gf·u/k1 with respect to the inverse temperature u, with Gf evaluated at temperature 1/u, is −g/k1: minus the migration enthalpy divided by Boltzmann's constant. -/
theorem arrhenius_slope_eq_neg_enthalpy_div_boltzmann (g l b m k1 u : ℝ) (hg : 0 < g) (hl : 0 < l) (hb : 0 < b) (hm : 0 < m) (hk1 : 0 < k1)
    (hu : 0 < u) :
    deriv (fun u ↦ (-(g * (1 - l + l * (1 - b * (1 / u) / m)))) * u / k1) u = (-g) / k1 := by
  have hder : HasDerivAt (fun u ↦ (-(g * (1 - l + l * (1 - b * (1 / u) / m)))) * u / k1) _ u :=
    (((((((((hasDerivAt_const _ 1).fun_div (hasDerivAt_id' _) (by positivity)).const_mul b).div_const m).const_sub 1).const_mul l).const_add (1 - l)).const_mul g).fun_neg.fun_mul (hasDerivAt_id' _)).div_const k1
  rw [hder.deriv]
  field_simp
  ring

end MigrationEntropyAndEnthalpyForLithium
